import Mathlib

/-!
# A family of gauges for a uniform electric field

A charged particle moves along x in a constant, uniform electric field of strength Es > 0 pointing along +x; t is time. In one dimension, a scalar potential φ and a vector potential A give the field −∂φ/∂x − ∂A/∂t. A gauge function χ changes them to A + ∂χ/∂x and φ − ∂χ/∂t.

The starting point is the scalar gauge, φ = −Es·x and A = 0. The gauge function is χ = (As − lam·Es·t)·x, with real constants As and lam. This leads to a family of gauges with vector potential AL = As − lam·Es·t and scalar potential phL = −(1 − lam)·Es·x. Here As is the vector potential at t = 0, and lam is the dimensionless parameter that weights the vector potential's contribution to the field.
-/

open Real

namespace AFamilyOfGaugesForA

/-- The x-derivative of the gauge function χ = (As − lam·Es·t)·x, which is the transform of the vector potential A = 0, equals AL = As − lam·Es·t. -/
theorem gauge_transform_of_zero_vector_potential (x t Es lam As AL : ℝ) (hEs : 0 < Es) (eAL : AL = As - lam * Es * t) :
    deriv (fun x ↦ (As - lam * Es * t) * x) x = AL := by
  subst eAL
  have hder : HasDerivAt (fun x ↦ (As - lam * Es * t) * x) _ x :=
    (hasDerivAt_id' _).const_mul (As - lam * Es * t)
  rw [hder.deriv]
  ring

/-- Subtracting the time derivative of χ = (As − lam·Es·t)·x from the scalar potential −Es·x gives phL = −(1 − lam)·Es·x. -/
theorem gauge_transform_of_scalar_potential (x t Es lam As phL : ℝ) (hEs : 0 < Es) (ephL : phL = (-(1 - lam)) * Es * x) :
    (-Es) * x - deriv (fun t ↦ (As - lam * Es * t) * x) t = phL := by
  subst ephL
  have hder : HasDerivAt (fun t ↦ (As - lam * Es * t) * x) _ t :=
    (((hasDerivAt_id' _).const_mul (lam * Es)).const_sub As).mul_const x
  rw [hder.deriv]
  ring

/-- For the potentials φ = −(1 − lam)·Es·x and A = As − lam·Es·t, the electric field −∂φ/∂x − ∂A/∂t equals Es at every position and time, whatever the values of lam and As. -/
theorem electric_field_independent_of_gauge_parameters (x t Es lam As : ℝ) (hEs : 0 < Es) :
    (-deriv (fun x ↦ (-(1 - lam)) * Es * x) x) - deriv (fun t ↦ As - lam * Es * t) t = Es := by
  have hder1 : HasDerivAt (fun x ↦ (-(1 - lam)) * Es * x) _ x :=
    (hasDerivAt_id' _).const_mul ((-(1 - lam)) * Es)
  have hder2 : HasDerivAt (fun t ↦ As - lam * Es * t) _ t :=
    ((hasDerivAt_id' _).const_mul (lam * Es)).const_sub As
  rw [hder1.deriv, hder2.deriv]
  ring

end AFamilyOfGaugesForA
